import Mathlib

/-!
# Riccati amplitudes of the quasiclassical propagator

Consider a straight trajectory with Fermi speed v in a clean singlet superconductor without vector potential. The variable s is the path coordinate divided by ħv, and ∂ = d/ds. Here w is the Matsubara energy, Dl the order parameter Δ, and Dc its conjugate Δ*. The propagator is parametrised by amplitudes a and b obeying Riccati equations. In a uniform region En = √(w² + Dl·Dc), eta is the inverse of the deviation δ of a from its bulk value Dl/(w + En), and C1 is an integration constant. The components u and y obey the linear equations ∂u = −w·u − Dl·y and ∂y = −Dc·u + w·y, taken as premises; du and dy denote ∂u and ∂y. All variables are real, with w, Dl, Dc, u, y, s and C1 positive, and Dl and Dc treated as independent.
-/

open Real

namespace RiccatiAmplitudesOfTheQuasiclassicalPropagator

/-- In a uniform region, let eta = −Dc/(2·En) + C1·exp(2·En·s). Where eta is nonzero, the deviation δ = 1/eta satisfies ∂δ = −2·En·δ − Dc·δ². -/
theorem bulk_deviation_solves_riccati_equation (w Dl Dc s C1 En eta : ℝ) (hw : 0 < w) (hDl : 0 < Dl) (hDc : 0 < Dc) (hs : 0 < s)
    (hC1 : 0 < C1)
    (hne : (-Dc) / (2 * √(w ^ 2 + Dl * Dc)) + C1 * exp (2 * √(w ^ 2 + Dl * Dc) * s) ≠ 0)
    (hne1 : eta ≠ 0) (hne2 : eta ^ 2 ≠ 0) (eEn : En = √(w ^ 2 + Dl * Dc))
    (eeta : eta = (-Dc) / (2 * En) + C1 * exp (2 * En * s)) :
    deriv (fun s ↦ 1 / ((-Dc) / (2 * √(w ^ 2 + Dl * Dc)) + C1 * exp (2 * √(w ^ 2 + Dl * Dc) * s))) s = (-2) * En / eta - Dc / eta ^ 2 := by
  subst eeta eEn
  have hder : HasDerivAt (fun s ↦ 1 / ((-Dc) / (2 * √(w ^ 2 + Dl * Dc)) + C1 * exp (2 * √(w ^ 2 + Dl * Dc) * s))) _ s :=
    (hasDerivAt_const _ 1).fun_div ((((hasDerivAt_id' _).const_mul (2 * √(w ^ 2 + Dl * Dc))).exp.const_mul C1).const_add ((-Dc) / (2 * √(w ^ 2 + Dl * Dc)))) hne
  rw [hder.deriv]
  field_simp
  ring

/-- For a real order parameter (Dc = Dl), the expression 2u·∂u − 2y·∂y for ∂(u² − y²), with the linear equations inserted, equals −2w(u² + y²). -/
theorem rate_of_difference_of_squared_components (w Dl u y : ℝ) (hw : 0 < w) (hDl : 0 < Dl) (hu : 0 < u) (hy : 0 < y) :
    2 * u * ((-w) * u - Dl * y) - 2 * y * ((-Dl) * u + w * y) = (-2) * w * (u ^ 2 + y ^ 2) := by
  ring

/-- If u and y obey the linear equations, the chain-rule derivative of a = −u/y along the trajectory equals Dl − 2w·a − Dc·a². -/
theorem linear_equations_give_riccati_for_a (w Dl Dc u y du dy : ℝ) (hw : 0 < w) (hDl : 0 < Dl) (hDc : 0 < Dc) (hu : 0 < u)
    (hy : 0 < y) (edu : du = (-w) * u - Dl * y) (edy : dy = (-Dc) * u + w * y) :
    deriv (fun u ↦ (-u) / y) u * du + deriv (fun y ↦ (-u) / y) y * dy = Dl - 2 * w * ((-u) / y) - Dc * ((-u) / y) ^ 2 := by
  subst edy edu
  have hder1 : HasDerivAt (fun u ↦ (-u) / y) _ u :=
    (hasDerivAt_id' _).fun_neg.div_const y
  have hder2 : HasDerivAt (fun y ↦ (-u) / y) _ y :=
    (hasDerivAt_const _ (-u)).fun_div (hasDerivAt_id' _) (by positivity)
  rw [hder1.deriv, hder2.deriv]
  field_simp
  ring

/-- If u and y obey the linear equations, the chain-rule derivative of b = y/u along the trajectory equals 2w·b + Dl·b² − Dc. -/
theorem linear_equations_give_riccati_for_b (w Dl Dc u y du dy : ℝ) (hw : 0 < w) (hDl : 0 < Dl) (hDc : 0 < Dc) (hu : 0 < u)
    (hy : 0 < y) (edu : du = (-w) * u - Dl * y) (edy : dy = (-Dc) * u + w * y) :
    deriv (fun u ↦ y / u) u * du + deriv (fun y ↦ y / u) y * dy = 2 * w * (y / u) + Dl * (y / u) ^ 2 - Dc := by
  subst edy edu
  have hder1 : HasDerivAt (fun u ↦ y / u) _ u :=
    (hasDerivAt_const _ y).fun_div (hasDerivAt_id' _) (by positivity)
  have hder2 : HasDerivAt (fun y ↦ y / u) _ y :=
    (hasDerivAt_id' _).div_const u
  rw [hder1.deriv, hder2.deriv]
  field_simp
  ring

end RiccatiAmplitudesOfTheQuasiclassicalPropagator
